import Mathlib

/-!
# Steam and oxygen fractions in a furnace fed by a hydrogen–oxygen torch

A torch burns hydrogen in oxygen, and all of its exhaust enters a furnace, in some cases together with inert nitrogen. The gases are ideal, the furnace is in steady state, and nothing condenses or is consumed there. The reaction H₂ + ½ O₂ → H₂O runs until one reactant is used up. For r ≤ 2 all the hydrogen burns; for r ≥ 2 all the oxygen is consumed.

r is the molar flow of hydrogen into the torch divided by that of oxygen, and d is the molar flow of nitrogen into the furnace divided by the same oxygen flow. The differentiated functions are mole fractions in the furnace, that is, partial pressures divided by the total pressure.
-/

open Real

namespace SteamAndOxygenFractionsInA

/-- Without nitrogen, the steam fraction for complete burning of the hydrogen, 2r/(2 + r), has the derivative 4/(2 + r)² with respect to r. -/
theorem deriv_steam_fraction_without_nitrogen (r : ℝ) (hr : 0 < r) :
    deriv (fun r ↦ 2 * r / (2 + r)) r = 4 / (2 + r) ^ 2 := by
  have hder : HasDerivAt (fun r ↦ 2 * r / (2 + r)) _ r :=
    ((hasDerivAt_id' _).const_mul 2).fun_div ((hasDerivAt_id' _).const_add 2) (by positivity)
  rw [hder.deriv]
  ring

/-- Without nitrogen, the oxygen fraction for complete burning of the hydrogen, (2 − r)/(2 + r), has the derivative −4/(2 + r)² with respect to r. -/
theorem deriv_oxygen_fraction_without_nitrogen (r : ℝ) (hr : 0 < r) :
    deriv (fun r ↦ (2 - r) / (2 + r)) r = (-4) / (2 + r) ^ 2 := by
  have hder : HasDerivAt (fun r ↦ (2 - r) / (2 + r)) _ r :=
    ((hasDerivAt_id' _).const_sub 2).fun_div ((hasDerivAt_id' _).const_add 2) (by positivity)
  rw [hder.deriv]
  ring

/-- With nitrogen, the steam fraction for complete burning of the hydrogen, 2r/(2 + r + 2d), has the derivative 4(1 + d)/(2 + r + 2d)² with respect to r at fixed d. -/
theorem deriv_steam_fraction_with_nitrogen (r d : ℝ) (hr : 0 < r) (hd : 0 < d) :
    deriv (fun r ↦ 2 * r / (2 + r + 2 * d)) r = 4 * (1 + d) / (2 + r + 2 * d) ^ 2 := by
  have hder : HasDerivAt (fun r ↦ 2 * r / (2 + r + 2 * d)) _ r :=
    ((hasDerivAt_id' _).const_mul 2).fun_div (((hasDerivAt_id' _).const_add 2).add_const (2 * d)) (by positivity)
  rw [hder.deriv]
  ring

/-- With nitrogen, the steam fraction for complete consumption of the oxygen, 2/(r + d), has the derivative −2/(r + d)² with respect to r at fixed d. -/
theorem deriv_steam_fraction_with_nitrogen_oxygen_consumed (r d : ℝ) (hr : 0 < r) (hd : 0 < d) :
    deriv (fun r ↦ 2 / (r + d)) r = (-2) / (r + d) ^ 2 := by
  have hder : HasDerivAt (fun r ↦ 2 / (r + d)) _ r :=
    (hasDerivAt_const _ 2).fun_div ((hasDerivAt_id' _).add_const d) (by positivity)
  rw [hder.deriv]
  ring

end SteamAndOxygenFractionsInA
